import Mathlib

/-!
# Free energy, entropy and internal energy of a harmonic vibrational mode

When a donor level in a crystal loses an electron, the vibrational frequencies change, and the vibrational free energy of ionisation is a difference of sums over harmonic modes. The theorems here concern a single mode of angular frequency ω at temperature T. Its frequency does not depend on temperature, and the volume is fixed. The symbol w is the vibrational quantum ħω, and t is the thermal energy kT, with k the Boltzmann constant; both are positive. The free energy of the mode, zero-point energy included, is taken as t·log(2 sinh(w/(2t))), with log the natural logarithm, and is called fo where it has a name. The symbol so is the entropy of the mode divided by k, and uo is its internal energy.
-/

open Real

namespace FreeEnergyEntropyAndInternalEnergy

/-- The negative derivative of the mode's free energy with respect to the thermal energy kT is the entropy in units of k, (x/2) coth(x/2) − ln(2 sinh(x/2)) with x = ħω/kT. -/
theorem entropy_eq_neg_deriv_free_energy (w t so : ℝ) (hw : 0 < w) (ht : 0 < t)
    (eso : so = w / (2 * t) * cosh (w / (2 * t)) / sinh (w / (2 * t)) - log (2 * sinh (w / (2 * t)))) :
    -deriv (fun t ↦ t * log (2 * sinh (w / (2 * t)))) t = so := by
  subst eso
  have hder : HasDerivAt (fun t ↦ t * log (2 * sinh (w / (2 * t)))) _ t :=
    (hasDerivAt_id' _).fun_mul ((((hasDerivAt_const _ w).fun_div ((hasDerivAt_id' _).const_mul 2) (by positivity)).sinh.const_mul 2).log (by positivity))
  rw [hder.deriv]
  field_simp
  ring

/-- The free energy of the mode minus kT times its derivative with respect to kT equals the internal energy (ħω/2) coth(ħω/2kT). -/
theorem internal_energy_from_free_energy (w t fo uo : ℝ) (hw : 0 < w) (ht : 0 < t) (efo : fo = t * log (2 * sinh (w / (2 * t))))
    (euo : uo = w / 2 * cosh (w / (2 * t)) / sinh (w / (2 * t))) :
    fo - t * deriv (fun t ↦ t * log (2 * sinh (w / (2 * t)))) t = uo := by
  subst euo efo
  have hder : HasDerivAt (fun t ↦ t * log (2 * sinh (w / (2 * t)))) _ t :=
    (hasDerivAt_id' _).fun_mul ((((hasDerivAt_const _ w).fun_div ((hasDerivAt_id' _).const_mul 2) (by positivity)).sinh.const_mul 2).log (by positivity))
  rw [hder.deriv]
  field_simp
  ring

/-- At fixed temperature, the derivative of the mode's free energy with respect to the vibrational quantum ħω is ½ coth(ħω/2kT). -/
theorem deriv_free_energy_wrt_vibrational_quantum (w t : ℝ) (hw : 0 < w) (ht : 0 < t) :
    deriv (fun w ↦ t * log (2 * sinh (w / (2 * t)))) w = cosh (w / (2 * t)) / (2 * sinh (w / (2 * t))) := by
  have hder : HasDerivAt (fun w ↦ t * log (2 * sinh (w / (2 * t)))) _ w :=
    ((((hasDerivAt_id' _).div_const (2 * t)).sinh.const_mul 2).log (by positivity)).const_mul t
  rw [hder.deriv]
  field_simp

end FreeEnergyEntropyAndInternalEnergy
